import Mathlib

/-!
# Two derivatives for the Matsubara and Chebyshev expansions of the Fermi function

Independent electrons at temperature T and chemical potential μ occupy a level of energy ε according to the Fermi function f(y) = 1/(eʸ + 1) = 1/2 − tanh(y/2)/2, where y = (ε − μ)/(k_B T). All levels lie within W of μ. The Matsubara sum over the poles y = ±i(2n − 1)π follows from the logarithmic derivative of Euler's product for cosh(y/2).

In the Chebyshev series of f on this window, the coefficients contributed by pole pair n decay at the rate ηₙ, with sinh ηₙ = (2n − 1)π k_B T/W. To bound the truncation error, a sum over n is replaced by an integral over a continuous index t. Below, eta is the corresponding decay rate η, and s is sinh η₁ = π k_B T/W, so that sinh η = (2t − 1)s.
-/

open Real

namespace TwoDerivativesForTheMatsubaraAnd

/-- For a positive reduced energy y, the derivative of ln cosh(y/2) with respect to y is tanh(y/2)/2. -/
theorem deriv_log_cosh_half_eq_half_tanh (y : ℝ) (hy : 0 < y) :
    deriv (fun y ↦ log (cosh (y / 2))) y = tanh (y / 2) / 2 := by
  have hder : HasDerivAt (fun y ↦ log (cosh (y / 2))) _ y :=
    ((hasDerivAt_id' _).div_const 2).cosh.log (by positivity)
  rw [hder.deriv]
  rw [Real.tanh_eq_sinh_div_cosh]
  field_simp

/-- For η > 0 and fixed s > 0, the continuous pole index t = (sinh η / s + 1)/2 has the derivative dt/dη = cosh η / (2s) with respect to the decay rate η. -/
theorem deriv_pole_index_wrt_decay_rate (eta s : ℝ) (heta : 0 < eta) (hs : 0 < s) :
    deriv (fun eta ↦ (sinh eta / s + 1) / 2) eta = cosh eta / (2 * s) := by
  have hder : HasDerivAt (fun eta ↦ (sinh eta / s + 1) / 2) _ eta :=
    (((hasDerivAt_id' _).sinh.div_const s).add_const 1).div_const 2
  rw [hder.deriv]
  ring

end TwoDerivativesForTheMatsubaraAnd
